import Mathlib

/-!
# Capillary bending of a resist line between unequal rinse-filled spaces

A long resist line of width W and height H, clamped at its foot, stands between two spaces filled to the top with rinse of surface tension g and contact angle th. Each space has suction 2·g·cos(th) divided by its width. The difference of the suctions is a uniform pressure p toward the narrower space. The line is a linearly elastic plane-strain beam with small deflection, Young's modulus Em, Poisson's ratio nu, bending stiffness per unit length Bf, tip displacement tip and foot curvature p·H²/(2·Bf).

For a misplaced line, S is the width of each space when the line is centred, and d is its shift. In the gap-change theorem, a and b are the undeformed widths of the narrow and wide spaces in an alternating pattern, and d is instead each line's tip displacement toward its narrow space.
-/

open Real

namespace CapillaryBendingOfAResistLine

/-- For a line shifted by d between spaces of widths S − d and S + d, the difference of the capillary suctions, 2·g·cos(th)·(1/(S − d) − 1/(S + d)), equals 4·g·cos(th)·d/(S² − d²). -/
theorem net_pressure_on_misplaced_line (S g d th : ℝ) (hS : 0 < S) (hg : 0 < g) (hd : 0 < d) (hth : 0 < th) (hne : S - d ≠ 0)
    (hne1 : S ^ 2 - d ^ 2 ≠ 0) :
    2 * g * cos th * (1 / (S - d) - 1 / (S + d)) = 4 * g * cos th * d / (S ^ 2 - d ^ 2) := by
  field_simp
  ring

/-- Given the stiffness Bf = Em·W³/(12·(1 − nu²)) and the tip displacement tip = 3·p·H⁴·(1 − nu²)/(2·Em·W³), the magnitude of the bending strain on the sidewalls at the foot, (W/2)·p·H²/(2·Bf), equals 2·W·tip/H². -/
theorem foot_strain_in_terms_of_tip_displacement (H W p Em nu Bf tip : ℝ) (hH : 0 < H) (hW : 0 < W) (hp : 0 < p) (hEm : 0 < Em)
    (hnu : 0 < nu) (hne : 12 * (1 - nu ^ 2) ≠ 0) (hne1 : 2 * Bf ≠ 0)
    (eBf : Bf = Em * W ^ 3 / (12 * (1 - nu ^ 2)))
    (etip : tip = 3 * p * H ^ 4 * (1 - nu ^ 2) / (2 * Em * W ^ 3)) :
    W / 2 * p * H ^ 2 / (2 * Bf) = 2 * W * tip / H ^ 2 := by
  subst etip eBf
  field_simp
  ring

/-- The difference of the reciprocal gap widths at the top, 1/(a − 2·d) − 1/(b + 2·d), has derivative 2·(1/a² + 1/b²) with respect to the tip displacement d at d = 0. -/
theorem gap_change_derivative_of_reciprocal_width_difference (a b : ℝ) (ha : 0 < a) (hb : 0 < b) (hne : a - 2 * 0 ≠ 0) (hne1 : b + 2 * 0 ≠ 0) :
    deriv (fun d ↦ 1 / (a - 2 * d) - 1 / (b + 2 * d)) 0 = 2 * (1 / a ^ 2 + 1 / b ^ 2) := by
  have hder : HasDerivAt (fun d ↦ 1 / (a - 2 * d) - 1 / (b + 2 * d)) _ 0 :=
    ((hasDerivAt_const _ 1).fun_div (((hasDerivAt_id' _).const_mul 2).const_sub a) (by positivity)).fun_sub ((hasDerivAt_const _ 1).fun_div (((hasDerivAt_id' _).const_mul 2).const_add b) (by positivity))
  rw [hder.deriv]
  ring

end CapillaryBendingOfAResistLine
